import Mathlib

/-!
# Energy denominators and second-order shifts of Mathieu pairs

Mathieu's equation y″ + (λ − 2q cos 2x)y = 0 with 2π-periodic y is an eigenvalue problem on chains of plane waves exp(inx): site n has unperturbed energy n², and hopping q links n to n ± 2. At q = 0 the sites r and −r are degenerate, with λ = r². For small q this pair splits through paths from r to −r. The shortest path visits the intermediate sites r − 2k, k = 1, …, r − 1, with energy denominators dₖ = r² − (r − 2k)². For r ≥ 2, the returning paths through r + 2 and r − 2 give the q² term of the pair's mean eigenvalue.

In the theorems, r labels the pair and k numbers the intermediate sites. Both are integers in the problem, but the algebraic identities are stated for positive reals, with denominators assumed nonzero.
-/

open Real

namespace EnergyDenominatorsAndSecondOrderShifts

/-- The unperturbed energy difference dₖ between site r and the intermediate site r − 2k equals 4k(r − k). -/
theorem energy_denominator_factorization (r k : ℝ) (hr : 0 < r) (hk : 0 < k) :
    r ^ 2 - (r - 2 * k) ^ 2 = 4 * k * (r - k) := by
  ring

/-- The reciprocal energy denominators of the neighbouring sites r + 2 and r − 2, taken at λ = r², sum to 1/(2(r² − 1)). For r ≥ 2 this sum is the coefficient of q² in the pair's mean eigenvalue. -/
theorem second_order_shift_coefficient (r : ℝ) (hr : 0 < r) (hne : r ^ 2 - (r + 2) ^ 2 ≠ 0) (hne1 : r ^ 2 - (r - 2) ^ 2 ≠ 0)
    (hne2 : 2 * (r ^ 2 - 1) ≠ 0) :
    1 / (r ^ 2 - (r + 2) ^ 2) + 1 / (r ^ 2 - (r - 2) ^ 2) = 1 / (2 * (r ^ 2 - 1)) := by
  grind

/-- The reciprocal of the product of adjacent energy denominators, dₖdₖ₊₁ = 16k(r − k)(k + 1)(r − k − 1), equals the difference 1/(k(r − 1 − k)) − 1/((k + 1)(r − k)) divided by 16r. -/
theorem adjacent_denominators_partial_fractions (r k : ℝ) (hr : 0 < r) (hk : 0 < k) (hne : 16 * k * (r - k) * (k + 1) * (r - k - 1) ≠ 0)
    (hne1 : k * (r - 1 - k) ≠ 0) (hne2 : (k + 1) * (r - k) ≠ 0) :
    1 / (16 * k * (r - k) * (k + 1) * (r - k - 1)) = (1 / (k * (r - 1 - k)) - 1 / ((k + 1) * (r - k))) / (16 * r) := by
  grind

/-- The second-order shift coefficient 1/(2((r + 1)² − 1)) of pair r + 1 minus the coefficient 1/(2(r² − 1)) of pair r equals −(2r + 1)/(2r(r + 2)(r² − 1)). -/
theorem second_order_shift_difference_of_successive_pairs (r : ℝ) (hr : 0 < r) (hne : 2 * ((r + 1) ^ 2 - 1) ≠ 0) (hne1 : 2 * (r ^ 2 - 1) ≠ 0)
    (hne2 : 2 * r * (r + 2) * (r ^ 2 - 1) ≠ 0) :
    1 / (2 * ((r + 1) ^ 2 - 1)) - 1 / (2 * (r ^ 2 - 1)) = (-(2 * r + 1)) / (2 * r * (r + 2) * (r ^ 2 - 1)) := by
  grind

end EnergyDenominatorsAndSecondOrderShifts
